import Mathlib

/-!
# Triple modular redundancy: the cost of an extra stage and the decay of a fault-free stage

A datapath that fails with probability Ps in a fixed interval is cut into ms equal stages. Each stage is built in three copies followed by one majority voter, which fails with probability vs in that interval. All parts start sound, and faults are independent and persist. A stage fails if at least two copies or its voter are faulty, and the datapath fails if any stage does. Its failure probability is approximately F₀(ms) = 3·Ps²/ms + ms·vs when Ps and F₀ are small; the terms come from outvoted triples and faulty voters.

In a time-dependent description, faults arrive as Poisson processes, at the constant rate aa in one copy of one stage and mus in a voter. The probability that a stage's three copies and voter are all sound at time ts is A(ts) = exp(−(3·aa + mus)·ts). All variables are positive reals.
-/

open Real

namespace TripleModularRedundancyTheCostOf

/-- Going from ms to ms + 1 stages changes the approximate failure probability F₀(ms) = 3·Ps²/ms + ms·vs by vs − 3·Ps²/(ms·(ms + 1)). -/
theorem change_in_approximate_failure_probability_on_adding_a_stage (Ps vs ms : ℝ) (hPs : 0 < Ps) (hvs : 0 < vs) (hms : 0 < ms) :
    3 * Ps ^ 2 / (ms + 1) + (ms + 1) * vs - (3 * Ps ^ 2 / ms + ms * vs) = vs - 3 * Ps ^ 2 / (ms * (ms + 1)) := by
  field_simp
  ring

/-- The probability A(ts) = exp(−(3·aa + mus)·ts) of a fault-free stage satisfies the rate equation dA/d(ts) = −(3·aa + mus)·A. -/
theorem fault_free_stage_probability_satisfies_rate_equation (aa mus ts : ℝ) (haa : 0 < aa) (hmus : 0 < mus) (hts : 0 < ts) :
    deriv (fun ts ↦ exp ((-(3 * aa + mus)) * ts)) ts = (-(3 * aa + mus)) * exp ((-(3 * aa + mus)) * ts) := by
  have hder : HasDerivAt (fun ts ↦ exp ((-(3 * aa + mus)) * ts)) _ ts :=
    ((hasDerivAt_id' _).const_mul (-(3 * aa + mus))).exp
  rw [hder.deriv]
  ring

end TripleModularRedundancyTheCostOf
